import Mathlib

/-!
# Separating threshold shift and mobility loss with two drain-current readings

An n-channel transistor at drain voltage Us and overdrive vs (gate minus threshold voltage) is assumed to carry current Is = Bs·Us·vs/(1+ts·vs), with gain factor Bs and mobility-degradation coefficient ts. Its transconductance is gs = ∂Is/∂vs; its weight is wv = vs·(1+ts·vs). Stress raises the threshold by ds, multiplies Bs by 1+bs and may change ts by dts. The signal is −(current change)/gs. Two readings have fresh overdrives va, vb, weights wa, wb and signals Sa, Sb (Sta, Stb to first order, including dts); us is the lower reading's stressed overdrive, Ds the gate step, es the stressed currents' standard deviation relative to the fresh currents. Trapped electrons form a sheet of charge −Qs per area, with capacitances per area Ca to the gate and Cb to the channel. ws is the e-folding voltage of an exponential characteristic.
-/

open Real

namespace SeparatingThresholdShiftAndMobilityLoss

/-- The derivative of the drain current with respect to the overdrive is gs = Bs·Us/(1 + ts·vs)². -/
theorem transconductance_formula (vs ts Bs Us gs : ℝ) (hvs : 0 < vs) (hts : 0 < ts) (hBs : 0 < Bs) (hUs : 0 < Us)
    (egs : gs = Bs * Us / (1 + ts * vs) ^ 2) :
    deriv (fun vs ↦ Bs * Us * vs / (1 + ts * vs)) vs = gs := by
  subst egs
  have hder : HasDerivAt (fun vs ↦ Bs * Us * vs / (1 + ts * vs)) _ vs :=
    ((hasDerivAt_id' _).const_mul (Bs * Us)).fun_div (((hasDerivAt_id' _).const_mul ts).const_add 1) (by positivity)
  rw [hder.deriv]
  ring

/-- The fresh current divided by the transconductance equals the weight vs·(1 + ts·vs). -/
theorem current_over_transconductance_eq_weight (vs ts Bs Us Is wv : ℝ) (hvs : 0 < vs) (hts : 0 < ts) (hBs : 0 < Bs) (hUs : 0 < Us)
    (hne : deriv (fun vs ↦ Bs * Us * vs / (1 + ts * vs)) vs ≠ 0)
    (eIs : Is = Bs * Us * vs / (1 + ts * vs)) (ewv : wv = vs * (1 + ts * vs)) :
    Is / deriv (fun vs ↦ Bs * Us * vs / (1 + ts * vs)) vs = wv := by
  subst ewv eIs
  have hder : HasDerivAt (fun vs ↦ Bs * Us * vs / (1 + ts * vs)) _ vs :=
    ((hasDerivAt_id' _).const_mul (Bs * Us)).fun_div (((hasDerivAt_id' _).const_mul ts).const_add 1) (by positivity)
  rw [hder.deriv]
  field_simp
  ring

/-- The difference of the weights of two readings is the difference of their overdrives times 1 + ts·(va + vb). -/
theorem weight_difference_factorises (va vb ts wa wb : ℝ) (hva : 0 < va) (hvb : 0 < vb) (hts : 0 < ts)
    (ewa : wa = va * (1 + ts * va)) (ewb : wb = vb * (1 + ts * vb)) :
    wb - wa = (vb - va) * (1 + ts * (va + vb)) := by
  subst ewb ewa
  ring

/-- For the characteristic exp(vs/ws), the ratio of the current to its derivative with respect to vs is the constant ws. -/
theorem exponential_characteristic_has_constant_weight (vs ws : ℝ) (hvs : 0 < vs) (hws : 0 < ws) (hne : deriv (fun vs ↦ exp (vs / ws)) vs ≠ 0) :
    exp (vs / ws) / deriv (fun vs ↦ exp (vs / ws)) vs = ws := by
  have hder : HasDerivAt (fun vs ↦ exp (vs / ws)) _ vs :=
    ((hasDerivAt_id' _).div_const ws).exp
  rw [hder.deriv]
  field_simp

/-- With the trapped sheet between the series capacitances Ca and Cb, raising the applied voltage from vs to vs + Qs/Ca gives the same channel charge as without trapped charge, of magnitude Ca·Cb·vs/(Ca + Cb) per area. -/
theorem gate_shift_compensates_trapped_sheet (vs Ca Cb Qs : ℝ) (hvs : 0 < vs) (hCa : 0 < Ca) (hCb : 0 < Cb) (hQs : 0 < Qs) :
    Cb * (Ca * (vs + Qs / Ca) - Qs) / (Ca + Cb) = Cb * Ca * vs / (Ca + Cb) := by
  field_simp
  ring

/-- Lowering the overdrive from vs to vs − ds reduces the current, in units of Bs·Us, by exactly ds/[(1 + ts·vs)(1 + ts·(vs − ds))]. -/
theorem current_drop_from_finite_threshold_shift (vs ts ds : ℝ) (hvs : 0 < vs) (hts : 0 < ts) (hds : 0 < ds)
    (hne : 1 + ts * (vs - ds) ≠ 0) (hne1 : (1 + ts * vs) * (1 + ts * (vs - ds)) ≠ 0) :
    vs / (1 + ts * vs) - (vs - ds) / (1 + ts * (vs - ds)) = ds / ((1 + ts * vs) * (1 + ts * (vs - ds))) := by
  field_simp
  ring

/-- For ts = 0, the signal for finite changes ds and bs is exactly (1 + bs)·ds − bs·vs. -/
theorem exact_signal_without_mobility_degradation_term (vs Bs Us ds bs : ℝ) (hvs : 0 < vs) (hBs : 0 < Bs) (hUs : 0 < Us) (hds : 0 < ds)
    (hne : Bs * Us / (1 + 0 * vs) ^ 2 ≠ 0) (hne1 : 1 + 0 * (vs - ds) ≠ 0)
    (hne2 : 1 + 0 * vs ≠ 0) (hne3 : (1 + 0 * vs) ^ 2 ≠ 0) :
    (-(Bs * (1 + bs) * Us * (vs - ds) / (1 + 0 * (vs - ds)) - Bs * Us * vs / (1 + 0 * vs))) / (Bs * Us / (1 + 0 * vs) ^ 2) = (1 + bs) * ds - bs * vs := by
  field_simp
  ring

/-- At fixed ts, the ratio of the currents at overdrives us + Ds and us is 1 + Ds/[us·(1 + ts·us + ts·Ds)], which contains neither the gain factor nor the drain voltage. -/
theorem current_ratio_independent_of_gain_factor (ts Bs Us us Ds : ℝ) (hts : 0 < ts) (hBs : 0 < Bs) (hUs : 0 < Us) (hus : 0 < us)
    (hDs : 0 < Ds) :
    Bs * Us * (us + Ds) / (1 + ts * (us + Ds)) / (Bs * Us * us / (1 + ts * us)) = 1 + Ds / (us * (1 + ts * us + ts * Ds)) := by
  field_simp
  ring

/-- The square of the fresh current divided by the transconductance is Bs·Us·vs², independent of ts. -/
theorem current_squared_over_transconductance (vs ts Bs Us Is : ℝ) (hvs : 0 < vs) (hts : 0 < ts) (hBs : 0 < Bs) (hUs : 0 < Us)
    (hne : deriv (fun vs ↦ Bs * Us * vs / (1 + ts * vs)) vs ≠ 0)
    (eIs : Is = Bs * Us * vs / (1 + ts * vs)) :
    Is ^ 2 / deriv (fun vs ↦ Bs * Us * vs / (1 + ts * vs)) vs = Bs * Us * vs ^ 2 := by
  subst eIs
  have hder : HasDerivAt (fun vs ↦ Bs * Us * vs / (1 + ts * vs)) _ vs :=
    ((hasDerivAt_id' _).const_mul (Bs * Us)).fun_div (((hasDerivAt_id' _).const_mul ts).const_add 1) (by positivity)
  rw [hder.deriv]
  field_simp
  ring

/-- Signal errors es·wa and es·wb, propagated in quadrature through the linear estimate (Sa − Sb)/(wb − wa) of bs, give the variance es²·(wa² + wb²)/(wb − wa)². -/
theorem propagated_variance_of_mobility_estimate (va vb ts es Sa Sb wa wb : ℝ) (hva : 0 < va) (hvb : 0 < vb) (hts : 0 < ts) (hes : 0 < es)
    (hne : vb * (1 + ts * vb) - va * (1 + ts * va) ≠ 0) (hne1 : (wb - wa) ^ 2 ≠ 0)
    (ewa : wa = va * (1 + ts * va)) (ewb : wb = vb * (1 + ts * vb)) :
    (deriv (fun Sa ↦ (Sa - Sb) / (vb * (1 + ts * vb) - va * (1 + ts * va))) Sa * es * wa) ^ 2 + (deriv (fun Sb ↦ (Sa - Sb) / (vb * (1 + ts * vb) - va * (1 + ts * va))) Sb * es * wb) ^ 2 = es ^ 2 * (wa ^ 2 + wb ^ 2) / (wb - wa) ^ 2 := by
  subst ewb ewa
  have hder1 : HasDerivAt (fun Sa ↦ (Sa - Sb) / (vb * (1 + ts * vb) - va * (1 + ts * va))) _ Sa :=
    ((hasDerivAt_id' _).sub_const Sb).div_const (vb * (1 + ts * vb) - va * (1 + ts * va))
  have hder2 : HasDerivAt (fun Sb ↦ (Sa - Sb) / (vb * (1 + ts * vb) - va * (1 + ts * va))) _ Sb :=
    ((hasDerivAt_id' _).const_sub Sa).div_const (vb * (1 + ts * vb) - va * (1 + ts * va))
  rw [hder1.deriv, hder2.deriv]
  field_simp

/-- The derivative of the drain current with respect to ts is −gs·vs². -/
theorem current_derivative_wrt_degradation_coefficient (vs ts Bs Us gs : ℝ) (hvs : 0 < vs) (hts : 0 < ts) (hBs : 0 < Bs) (hUs : 0 < Us)
    (egs : gs = Bs * Us / (1 + ts * vs) ^ 2) :
    deriv (fun ts ↦ Bs * Us * vs / (1 + ts * vs)) ts = (-gs) * vs ^ 2 := by
  subst egs
  have hder : HasDerivAt (fun ts ↦ Bs * Us * vs / (1 + ts * vs)) _ ts :=
    (hasDerivAt_const _ (Bs * Us * vs)).fun_div (((hasDerivAt_id' _).mul_const vs).const_add 1) (by positivity)
  rw [hder.deriv]
  ring

/-- If the first-order signals ds − wa·bs and ds − wb·bs gain the terms va²·dts and vb²·dts, the linear two-reading estimate of the threshold shift equals ds − va·vb·dts/(1 + ts·(va + vb)). -/
theorem threshold_estimate_bias_from_degradation_change (va vb ts ds bs dts wa Sta wb Stb : ℝ) (hva : 0 < va) (hvb : 0 < vb) (hts : 0 < ts)
    (hds : 0 < ds) (hne : wb - wa ≠ 0) (ewa : wa = va * (1 + ts * va))
    (eSta : Sta = ds - wa * bs + va ^ 2 * dts) (ewb : wb = vb * (1 + ts * vb))
    (eStb : Stb = ds - wb * bs + vb ^ 2 * dts) :
    (wb * Sta - wa * Stb) / (wb - wa) = ds - va * vb * dts / (1 + ts * (va + vb)) := by
  subst eStb ewb eSta ewa
  grind

end SeparatingThresholdShiftAndMobilityLoss
